import Mathlib

/-!
# Kisliuk Sticking Law and Uptake Curve

Gas molecules strike a surface of identical sites, each of which binds one whole molecule. An arriving molecule is trapped as a mobile precursor with the same probability over empty and filled sites. It can bind only at an empty site, and each site it visits is empty with probability 1 − x, where x is the fraction of sites filled. The constant q is the probability that a visit to a filled site ends in desorption, divided by the probability that a visit to an empty site ends in binding or desorption.

The sticking probability relative to its value on the empty surface is (1 − x)/(1 − x + q·x). For constant flux, an initially empty surface and no desorption of bound molecules, coverage x is reached at the scaled time (1 − q)·x − q·log(1 − x). This is the time multiplied by the flux and the initial sticking probability, divided by the number of sites per unit area.
-/

open Real

namespace KisliukStickingLawAndUptakeCurve

/-- The derivative of the scaled uptake time with respect to coverage is the reciprocal of the relative sticking probability. -/
theorem deriv_scaled_uptake_time_eq_inv_relative_sticking (x q : ℝ) (hx : 0 < x) (hq : 0 < q) (hne : 1 - x ≠ 0) :
    deriv (fun x ↦ (1 - q) * x - q * log (1 - x)) x = (1 - x + q * x) / (1 - x) := by
  have hder : HasDerivAt (fun x ↦ (1 - q) * x - q * log (1 - x)) _ x :=
    ((hasDerivAt_id' _).const_mul (1 - q)).fun_sub ((((hasDerivAt_id' _).const_sub 1).log hne).const_mul q)
  rw [hder.deriv]
  field_simp
  ring

/-- The derivative of the relative sticking probability with respect to coverage is −q/(1 − (1 − q)·x)². -/
theorem deriv_relative_sticking_wrt_coverage (x q : ℝ) (hx : 0 < x) (hq : 0 < q) (hne : 1 - x + q * x ≠ 0)
    (hne1 : (1 - (1 - q) * x) ^ 2 ≠ 0) :
    deriv (fun x ↦ (1 - x) / (1 - x + q * x)) x = (-q) / (1 - (1 - q) * x) ^ 2 := by
  have hder : HasDerivAt (fun x ↦ (1 - x) / (1 - x + q * x)) _ x :=
    ((hasDerivAt_id' _).const_sub 1).fun_div (((hasDerivAt_id' _).const_sub 1).fun_add ((hasDerivAt_id' _).const_mul q)) hne
  rw [hder.deriv]
  ring

end KisliukStickingLawAndUptakeCurve
